import Mathlib

/-!
# Completing the square for an electron coupled to lattice modes

One electron hops on a ring of sites with hopping energy t > 0. Each site has one harmonic mode, whose displacement couples linearly to the electron occupation of that site. The trial state is a product of an electron state and coherent states of the modes.

For one site, b is the coherent-state amplitude of its mode, taken real and positive, and rho is the probability of finding the electron there. The vibrational quantum ħω₀ is w, and gg is the dimensionless coupling constant g; the coupling energy of the site is −2·gg·w·rho·b.

For strong coupling, y = t/E_p with E_p = g²ħω₀, and s is the square root of the probability that the electron is not on its most occupied site. Energies in the expression with y and s are in units of E_p.
-/

open Real

namespace CompletingTheSquareForAnElectron

/-- The vibrational energy plus the coupling energy of one site equals ħω₀ times the squared deviation of the mode amplitude from g times the electron's probability on the site, minus g²ħω₀ times that probability squared. -/
theorem site_vibration_and_coupling_energy_eq_square_sub (b rho gg w : ℝ) (hb : 0 < b) (hrho : 0 < rho) (hgg : 0 < gg) (hw : 0 < w) :
    w * b ^ 2 - 2 * gg * w * rho * b = w * (b - gg * rho) ^ 2 - gg ^ 2 * w * rho ^ 2 := by
  ring

/-- For 3y ≠ 1, the expression 2(1 − 3y)s² − 2√2·ys, which appears in the strong-coupling estimate of the energy, equals 2(1 − 3y) times the square of s − y/(√2(1 − 3y)), minus y²/(1 − 3y). -/
theorem strong_coupling_expression_eq_square_sub (y s : ℝ) (hy : 0 < y) (hs : 0 < s) (hne : √2 * (1 - 3 * y) ≠ 0) (hne1 : 1 - 3 * y ≠ 0) :
    2 * (1 - 3 * y) * s ^ 2 - 2 * √2 * y * s = 2 * (1 - 3 * y) * (s - y / (√2 * (1 - 3 * y))) ^ 2 - y ^ 2 / (1 - 3 * y) := by
  grind

end CompletingTheSquareForAnElectron
